import Mathlib

/-!
# Vacancy–interstitial recombination in silicon with a contact barrier

Dilute vacancies and self-interstitials in silicon diffuse independently, without mutual forces, and annihilate by a last jump over a barrier. Here r is their separation, R the capture radius, a the jump length, D the sum of their diffusion coefficients, and b = G_b/(k_B·T), with G_b the last jump's extra free-energy barrier. The last-jump velocity is kap = (D/a)·exp(−b). The steady pair distribution, normalized to 1 far away, is g(r) = 1 − R·h/((1+h)·r), with h = kap·R/D. Its inward diffusion flux through the sphere r = R is the recombination rate coefficient k.

For the temperature dependence, be = 1/(k_B·T), D = D0·exp(−Em·be) and b = be·Hb − Sb. D0 is the diffusion prefactor, Em the migration energy, Hb the barrier enthalpy and Sb the barrier entropy divided by k_B. These four, R and a are temperature-independent. All parameters are taken positive.
-/

open Real

namespace VacancyInterstitialRecombinationInSiliconWith

/-- The steady pair distribution g satisfies D·dg/dr = kap·g at r = R: the diffusion flux density at contact equals the flux density into annihilation. -/
theorem steady_pair_distribution_satisfies_contact_condition (R D kap : ℝ) (hR : 0 < R) (hD : 0 < D) (hkap : 0 < kap) :
    D * deriv (fun r ↦ 1 - R * (kap * R / D) / (1 + kap * R / D) / r) R = kap * (1 - R * (kap * R / D) / (1 + kap * R / D) / R) := by
  have hder : HasDerivAt (fun r ↦ 1 - R * (kap * R / D) / (1 + kap * R / D) / r) _ R :=
    ((hasDerivAt_const _ (R * (kap * R / D) / (1 + kap * R / D))).fun_div (hasDerivAt_id' _) (by positivity)).const_sub 1
  rw [hder.deriv]
  field_simp
  ring

/-- With kap = (D/a)·exp(−b), the steady inward flux 4πR²·D·dg/dr at r = R, which is the rate coefficient k, equals 4πRD/(1 + (a/R)·exp(b)). -/
theorem rate_coefficient_from_steady_flux (R D a b : ℝ) (hR : 0 < R) (hD : 0 < D) (ha : 0 < a) (hb : 0 < b) :
    4 * π * R ^ 2 * D * deriv (fun r ↦ 1 - R * (D * exp (-b) / a * R / D) / (1 + D * exp (-b) / a * R / D) / r) R = 4 * π * R * D / (1 + a / R * exp b) := by
  have hder : HasDerivAt (fun r ↦ 1 - R * (D * exp (-b) / a * R / D) / (1 + D * exp (-b) / a * R / D) / r) _ R :=
    ((hasDerivAt_const _ (R * (D * exp (-b) / a * R / D) / (1 + D * exp (-b) / a * R / D))).fun_div (hasDerivAt_id' _) (by positivity)).const_sub 1
  rw [hder.deriv]
  simp only [Real.exp_add, Real.exp_sub, Real.exp_neg]
  field_simp
  ring

/-- For k = 4πRD/(1 + (a/R)·exp(b)) with D = D0·exp(−Em·be) and b = be·Hb − Sb, the apparent activation energy −d(ln k)/d(be) equals Em + Hb/(1 + h), where h = (R/a)·exp(−b). -/
theorem apparent_activation_energy_of_rate_coefficient (R a be Em Hb Sb D0 : ℝ) (hR : 0 < R) (ha : 0 < a) (hbe : 0 < be) (hEm : 0 < Em)
    (hHb : 0 < Hb) (hSb : 0 < Sb) (hD0 : 0 < D0) :
    -deriv (fun be ↦ log (4 * π * R * D0 * exp ((-Em) * be) / (1 + a / R * exp (be * Hb - Sb)))) be = Em + Hb / (1 + R / a * exp (-(be * Hb - Sb))) := by
  have hder : HasDerivAt (fun be ↦ log (4 * π * R * D0 * exp ((-Em) * be) / (1 + a / R * exp (be * Hb - Sb)))) _ be :=
    ((((hasDerivAt_id' _).const_mul (-Em)).exp.const_mul (4 * π * R * D0)).fun_div (((((hasDerivAt_id' _).mul_const Hb).sub_const Sb).exp.const_mul (a / R)).const_add 1) (by positivity)).log (by positivity)
  rw [hder.deriv]
  simp only [Real.exp_add, Real.exp_sub, Real.exp_neg]
  field_simp
  ring

end VacancyInterstitialRecombinationInSiliconWith
